import Mathlib

/-!
# Charging of an insulating gate film by an ion beam

An insulating film of thickness d and permittivity ef separates a grounded wafer from an isolated, initially uncharged electrode of equal area. A grounded, beam-transparent plane lies a distance L above the electrode, across a vacuum of permittivity ev. Edge fields and space charge are neglected. Each ion stops in the electrode, brings charge Z·q (q is the elementary charge) and releases on average g electrons, which all escape; the electrode gains q·(Z + g) per ion.

Without leakage, Gauss's law gives NL, the fluence (ions per area) at which the film field reaches its breakdown value F; Ns is this fluence for d/L → 0.

For an ohmic film of conductivity k, under constant ion flux P and with d/L → 0, Ft is the film field at time t and Finf its steady-state value. The expressions for NL, Ns, Ft and Finf are taken as hypotheses.
-/

open Real

namespace ChargingOfAnInsulatingGateFilm

/-- The breakdown fluence NL = F·(ef + ev·d/L)/(q·(Z + g)) for a grounded plane at distance L exceeds the distant-plane value Ns = ef·F/(q·(Z + g)) by the relative amount ev·d/(ef·L). -/
theorem breakdown_fluence_relative_correction_for_finite_gap (q Z g F ef ev d L NL Ns : ℝ) (hq : 0 < q) (hZ : 0 < Z) (hg : 0 < g) (hF : 0 < F)
    (hef : 0 < ef) (hev : 0 < ev) (hd : 0 < d) (hL : 0 < L)
    (eNL : NL = F * (ef + ev * d / L) / (q * (Z + g))) (eNs : Ns = ef * F / (q * (Z + g))) :
    NL / Ns - 1 = ev * d / (ef * L) := by
  subst eNs eNL
  field_simp
  ring

/-- The film field Ft = Finf·(1 − exp(−k·t/ef)), with Finf = q·(Z + g)·P/k, satisfies the charge balance ef·dFt/dt = q·(Z + g)·P − k·Ft at times t > 0. The right side is the charging current density minus the ohmic leakage current density. -/
theorem leaky_film_field_satisfies_charge_balance (q Z g ef P k t Finf Ft : ℝ) (hq : 0 < q) (hZ : 0 < Z) (hg : 0 < g) (hef : 0 < ef)
    (hP : 0 < P) (hk : 0 < k) (ht : 0 < t) (eFinf : Finf = q * (Z + g) * P / k)
    (eFt : Ft = Finf * (1 - exp ((-k) * t / ef))) :
    ef * deriv (fun t ↦ q * (Z + g) * P / k * (1 - exp ((-k) * t / ef))) t = q * (Z + g) * P - k * Ft := by
  subst eFt eFinf
  have hder : HasDerivAt (fun t ↦ q * (Z + g) * P / k * (1 - exp ((-k) * t / ef))) _ t :=
    ((((hasDerivAt_id' _).const_mul (-k)).div_const ef).exp.const_sub 1).const_mul (q * (Z + g) * P / k)
  rw [hder.deriv]
  field_simp
  ring

end ChargingOfAnInsulatingGateFilm
